import Mathlib

/-!
# Loading of a chelator by a dissolved metal

A bath such as SC-1 (ammonia, hydrogen peroxide, water) holds a metal, for example iron(III), as free ion, mononuclear hydroxo complexes and one 1:1 chelate. Equilibrium at fixed temperature with unit activity coefficients is assumed. The free ion has concentration m, and aa·m is the metal outside the chelate. Lc is the total chelator concentration. The conditional formation constant Kc is the chelate concentration divided by the product of m and the unloaded chelator concentration, all protonation states included. At fixed pH, aa and Kc are constant, and the total dissolved metal is aa·m + Lc·Kc·m/(1 + Kc·m).

When the metal hydroxide starts to precipitate, Kc·m has the value x, the ratio of loaded to unloaded chelator at saturation. The loaded fraction is then θ = x/(1 + x). A change in the bath multiplies x by a factor r. log is the natural logarithm.
-/

open Real

namespace LoadingOfAChelatorByA

/-- For positive m, Kc, Lc and aa, the derivative of the total dissolved metal with respect to the free ion concentration m, with aa, Kc and Lc held fixed, is aa + Lc·Kc/(1 + Kc·m)². -/
theorem deriv_total_dissolved_metal_wrt_free_ion (m Kc Lc aa : ℝ) (hm : 0 < m) (hKc : 0 < Kc) (hLc : 0 < Lc) (haa : 0 < aa) :
    deriv (fun m ↦ aa * m + Lc * Kc * m / (1 + Kc * m)) m = aa + Lc * Kc / (1 + Kc * m) ^ 2 := by
  have hder : HasDerivAt (fun m ↦ aa * m + Lc * Kc * m / (1 + Kc * m)) _ m :=
    ((hasDerivAt_id' _).const_mul aa).fun_add (((hasDerivAt_id' _).const_mul (Lc * Kc)).fun_div (((hasDerivAt_id' _).const_mul Kc).const_add 1) (by positivity))
  rw [hder.deriv]
  ring

/-- For x > 0, the logarithmic sensitivity x·d(ln θ)/dx of the loaded fraction θ = x/(1 + x) equals the unloaded fraction 1 − θ. -/
theorem log_sensitivity_of_loaded_fraction_eq_unloaded_fraction (x : ℝ) (hx : 0 < x) :
    x * deriv (fun x ↦ log (x / (1 + x))) x = 1 - x / (1 + x) := by
  have hder : HasDerivAt (fun x ↦ log (x / (1 + x))) _ x :=
    ((hasDerivAt_id' _).fun_div ((hasDerivAt_id' _).const_add 1) (by positivity)).log (by positivity)
  rw [hder.deriv]
  field_simp

/-- If the ratio x > 0 of loaded to unloaded chelator is multiplied by r > 0, the loaded fraction is multiplied by r/(1 − θ + r·θ). Here θ is the loaded fraction before the change, and the denominator is assumed nonzero. -/
theorem loaded_fraction_ratio_under_scaling (x r : ℝ) (hx : 0 < x) (hr : 0 < r) (hne : 1 - x / (1 + x) + r * x / (1 + x) ≠ 0) :
    r * x / (1 + r * x) / (x / (1 + x)) = r / (1 - x / (1 + x) + r * x / (1 + x)) := by
  grind

end LoadingOfAChelatorByA
